import Mathlib

/-!
# Vorticity and missing Kohn–Sham current in a two-electron S–P wave packet

A model two-electron singlet with nuclear charge Z superposes a radially correlated S state (squared correlation amplitude et) and a P state (amplitude ep) at relative phase π/2. With orbital exponent κ, set x = κr, hh = (3−2x)²/3 and pp = 1+ep². The equatorial vorticity, in units of ħκ²/m, is taken as Ω = 8·ep·et·y/[3(pp+4·et·y²/3)²], where y = x−3/2.

The flow energy carried by one doubly occupied Kohn–Sham orbital is bounded using the trial field W = u2·cosθ r̂ − w2·sinθ θ̂, with u2 = 2x−2 and w2 = (1−x)·u2+(x/2)·du2/dx. The unit vector ẑ lies along the polar axis.

In the last theorem, y instead means κ = Z−5/16. In the uncorrelated and correlated S basis functions, the Hamiltonian elements (atomic units) are taken as H₁₁ = κ²−2Zκ+5κ/8, H₂₂ = 7κ²/3−2Zκ+7κ/16 and H₁₂ = κ/8.
-/

open Real

namespace VorticityAndMissingKohnShamCurrent

/-- At fixed y > 0 and ep > 0, the logarithmic derivative (et/Ω)·∂Ω/∂et of the equatorial vorticity vanishes at et = 3·pp/(4y²). This is stated as one plus that derivative being equal to one. -/
theorem equatorial_vorticity_stationary_in_correlation (y ep pp : ℝ) (hy : 0 < y) (hep : 0 < ep) (epp : pp = 1 + ep ^ 2) :
    1 + 3 * pp / (4 * y ^ 2) * deriv (fun et ↦ 8 * ep * et * y / (3 * (1 + ep ^ 2 + 4 * et * y ^ 2 / 3) ^ 2)) (3 * pp / (4 * y ^ 2)) / (8 * ep * (3 * pp / (4 * y ^ 2)) * y / (3 * (1 + ep ^ 2 + 4 * (3 * pp / (4 * y ^ 2)) * y ^ 2 / 3) ^ 2)) = 1 := by
  subst epp
  have hder : HasDerivAt (fun et ↦ 8 * ep * et * y / (3 * (1 + ep ^ 2 + 4 * et * y ^ 2 / 3) ^ 2)) _ (3 * (1 + ep ^ 2) / (4 * y ^ 2)) :=
    (((hasDerivAt_id' _).const_mul (8 * ep)).mul_const y).fun_div (((((((hasDerivAt_id' _).const_mul 4).mul_const (y ^ 2)).div_const 3).const_add (1 + ep ^ 2)).fun_pow 2).const_mul 3) (by positivity)
  rw [hder.deriv]
  field_simp
  ring

/-- For the trial field with u2 = 2x − 2 and x > 0, the coefficient 1 − w2 of −sinθ θ̂ in ẑ − W equals (3 − 2x)(1 − x). -/
theorem polar_coefficient_of_axis_minus_trial_field (x u2 w2 : ℝ) (hx : 0 < x) (eu2 : u2 = 2 * x - 2)
    (ew2 : w2 = (1 - x) * u2 + x * deriv (fun x ↦ 2 * x - 2) x / 2) :
    1 - w2 = (3 - 2 * x) * (1 - x) := by
  subst ew2 eu2
  have hder : HasDerivAt (fun x ↦ 2 * x - 2) _ x :=
    ((hasDerivAt_id' _).const_mul 2).sub_const 2
  rw [hder.deriv]
  ring

/-- For the same trial field and x > 0, the expression [(1 − u2)² + 2(1 − w2)²]/3, which is the angular average of |ẑ − W|², equals hh·[1 + 2(1 − x)²]. -/
theorem angular_mean_square_of_axis_minus_trial_field (x hh u2 w2 : ℝ) (hx : 0 < x) (ehh : hh = (3 - 2 * x) ^ 2 / 3) (eu2 : u2 = 2 * x - 2)
    (ew2 : w2 = (1 - x) * u2 + x * deriv (fun x ↦ 2 * x - 2) x / 2) :
    ((1 - u2) ^ 2 + 2 * (1 - w2) ^ 2) / 3 = hh * (1 + 2 * (1 - x) ^ 2) := by
  subst ew2 eu2 ehh
  have hder : HasDerivAt (fun x ↦ 2 * x - 2) _ x :=
    ((hasDerivAt_id' _).const_mul 2).sub_const 2
  rw [hder.deriv]
  ring

/-- For orbital exponent y > 0 and nuclear charge Z = y + 5/16, the ratio (H₂₂ − H₁₁)/(2H₁₂), written with the common nuclear attraction term cancelled, equals (64Z − 29)/12. -/
theorem diagonal_gap_over_twice_coupling_in_nuclear_charge (y : ℝ) (hy : 0 < y) :
    (7 * y ^ 2 / 3 + 7 * y / 16 - y ^ 2 - 5 * y / 8) / (2 * y / 8) = (64 * (y + 5 / 16) - 29) / 12 := by
  field_simp
  ring

end VorticityAndMissingKohnShamCurrent
